import Mathlib

/-!
# The infinite-range term of the Larkin–Pikin free energy as a stationary value

A scalar order parameter φ in an isotropic solid of volume Vv at zero pressure couples to the dilation u through the free energy density term lam·φ²·u. Ks is the bulk modulus, ms the shear modulus, and Ms = Ks + 4·ms/3 the stiffness of longitudinal phonons. The effective modulus kaps is defined by 1/kaps = 1/Ks − 1/Ms, and Qs is the integral of φ² over the volume.

Eliminating the strain leaves a local quartic term and the infinite-range term −lam²·Qs²/(2·kaps·Vv) in the free energy. The theorems express the latter through the function Vv·kaps·ss²/2 + lam·ss·Qs of an auxiliary variable ss, with kaps written out in Ks and ms in the quadratic term. They assume that Ks, ms, lam, Qs and Vv are positive and that the denominators are nonzero.
-/

open Real

namespace TheInfiniteRangeTermOfThe

/-- The derivative of the auxiliary free energy Vv·kaps·ss²/2 + lam·ss·Qs with respect to ss vanishes at ss = −lam·Qs/(kaps·Vv). This is written as the derivative plus 1 being equal to 1. -/
theorem auxiliary_free_energy_stationary (Ks ms lam Qs Vv Ms kaps : ℝ) (hKs : 0 < Ks) (hms : 0 < ms) (hlam : 0 < lam)
    (hQs : 0 < Qs) (hVv : 0 < Vv) (hne : 1 / Ks - 1 / Ms ≠ 0)
    (hne1 : 1 / Ks - 1 / (Ks + 4 * ms / 3) ≠ 0) (hne2 : kaps * Vv ≠ 0)
    (eMs : Ms = Ks + 4 * ms / 3) (ekaps : kaps = 1 / (1 / Ks - 1 / Ms)) :
    deriv (fun ss ↦ Vv * (1 / (1 / Ks - 1 / (Ks + 4 * ms / 3))) * ss ^ 2 / 2 + lam * ss * Qs) ((-lam) * Qs / (kaps * Vv)) + 1 = 1 := by
  subst ekaps eMs
  have hder : HasDerivAt (fun ss ↦ Vv * (1 / (1 / Ks - 1 / (Ks + 4 * ms / 3))) * ss ^ 2 / 2 + lam * ss * Qs) _ ((-lam) * Qs / (1 / (1 / Ks - 1 / (Ks + 4 * ms / 3)) * Vv)) :=
    ((((hasDerivAt_id' _).fun_pow 2).const_mul (Vv * (1 / (1 / Ks - 1 / (Ks + 4 * ms / 3))))).div_const 2).fun_add (((hasDerivAt_id' _).const_mul lam).mul_const Qs)
  rw [hder.deriv]
  grind

/-- At ss = −lam·Qs/(kaps·Vv), the auxiliary free energy Vv·kaps·ss²/2 + lam·ss·Qs equals the infinite-range term −lam²·Qs²/(2·kaps·Vv). -/
theorem stationary_value_eq_infinite_range_term (Ks ms lam Qs Vv Ms kaps : ℝ) (hKs : 0 < Ks) (hms : 0 < ms) (hlam : 0 < lam)
    (hQs : 0 < Qs) (hVv : 0 < Vv) (hne : 1 / Ks - 1 / Ms ≠ 0)
    (hne1 : 1 / Ks - 1 / (Ks + 4 * ms / 3) ≠ 0) (hne2 : kaps * Vv ≠ 0)
    (hne3 : 2 * kaps * Vv ≠ 0) (eMs : Ms = Ks + 4 * ms / 3)
    (ekaps : kaps = 1 / (1 / Ks - 1 / Ms)) :
    Vv * (1 / (1 / Ks - 1 / (Ks + 4 * ms / 3))) * ((-lam) * Qs / (kaps * Vv)) ^ 2 / 2 + lam * ((-lam) * Qs / (kaps * Vv)) * Qs = (-lam ^ 2) * Qs ^ 2 / (2 * kaps * Vv) := by
  subst ekaps eMs
  field_simp
  ring

end TheInfiniteRangeTermOfThe
